import Mathlib

/-!
# Source and drain shares of the channel charge in a field-effect transistor

An n-channel field-effect transistor of width W and length L is in strong inversion, with drift transport at constant mobility. In the steady state, the square of the mobile charge density q (magnitude per area) falls linearly from a² at the source end to b² at the drain end. The drain charge weights q with x/L, where x is the distance from the source, and the source charge weights it with 1 − x/L. The integral of (a² − q²)q² over q from b to a, which occurs in the drain charge, is (2a⁵ − 5a²b³ + 3b⁵)/15.

pD, pS and pI are the magnitudes of the drain charge, the source charge and the whole channel charge, each divided by WL. With r = b/a, hD and hI are the magnitudes of the drain charge and the whole channel charge divided by WLa, and share is the drain share as a function of r. The closed forms of these quantities are premises.
-/

open Real

namespace SourceAndDrainSharesOfThe

/-- The numerator 2a⁵ − 5a²b³ + 3b⁵ of the drain charge integral equals (a − b)² times 2a³ + 4a²b + 6ab² + 3b³. -/
theorem drain_charge_integral_numerator_factorization (a b : ℝ) (ha : 0 < a) (hb : 0 < b) :
    2 * a ^ 5 - 5 * a ^ 2 * b ^ 3 + 3 * b ^ 5 = (a - b) ^ 2 * (2 * a ^ 3 + 4 * a ^ 2 * b + 6 * a * b ^ 2 + 3 * b ^ 3) := by
  ring

/-- The closed forms of the source charge and the drain charge add up to that of the whole channel charge. -/
theorem source_charge_add_drain_charge_eq_channel_charge (a b pD pI pS : ℝ) (ha : 0 < a) (hb : 0 < b)
    (epD : pD = 2 * (2 * a ^ 3 + 4 * a ^ 2 * b + 6 * a * b ^ 2 + 3 * b ^ 3) / (15 * (a + b) ^ 2))
    (epI : pI = 2 * (a ^ 2 + a * b + b ^ 2) / (3 * (a + b)))
    (epS : pS = 2 * (3 * a ^ 3 + 6 * a ^ 2 * b + 4 * a * b ^ 2 + 2 * b ^ 3) / (15 * (a + b) ^ 2)) :
    pS + pD = pI := by
  subst epS epI epD
  field_simp
  ring

/-- The drain charge divided by the whole channel charge is (2 + 4r + 6r² + 3r³)/(5(1 + r)(1 + r + r²)), where r is the ratio of the drain-end density to the source-end density. -/
theorem drain_share_from_end_density_ratio (r hD hI share : ℝ) (hr : 0 < r)
    (ehD : hD = 2 * (2 + 4 * r + 6 * r ^ 2 + 3 * r ^ 3) / (15 * (1 + r) ^ 2))
    (ehI : hI = 2 * (1 + r + r ^ 2) / (3 * (1 + r)))
    (eshare : share = (2 + 4 * r + 6 * r ^ 2 + 3 * r ^ 3) / (5 * (1 + r) * (1 + r + r ^ 2))) :
    hD / hI = share := by
  subst eshare ehI ehD
  field_simp
  ring

end SourceAndDrainSharesOfThe
